import Mathlib

/-!
# Titanium pressure over solid TiBr₃ as a function of bromine pressure

Pure solid TiBr₃ is in equilibrium with an ideal gas at fixed temperature. The variable x is ln(p(Br₂)/p₀), with p₀ = 1 Pa. By the law of mass action, the vapours TiBr₂, TiBr₃ and TiBr₄ have the partial pressures B2·exp(−x/2), B3 and B4·exp(x/2), and a dimer Ti₂Brₖ has BD·exp((k − 6)x/2). B2, B3, B4 and BD are thus the partial pressures in Pa at x = 0, and k is the number of bromine atoms in the dimer.

Pmono is the sum of the partial pressures without the dimer, and nmean is the mean number of bromine atoms per molecule, weighted by partial pressure. Pgen is the total metal pressure with the dimer, which counts twice. The averages aav (titanium atoms per molecule) and nav (bromine atoms per molecule) weight each species by its share of the titanium atoms in the vapour.
-/

open Real

namespace TitaniumPressureOverSolidTibrAs

/-- For the vapours TiBr₂, TiBr₃ and TiBr₄ alone, the derivative of the logarithm of the total metal pressure with respect to x is half the difference between the mean number of bromine atoms per molecule and 3. -/
theorem log_pressure_slope_without_dimer (B2 B3 B4 x Pmono nmean : ℝ) (hB2 : 0 < B2) (hB3 : 0 < B3) (hB4 : 0 < B4)
    (ePmono : Pmono = B2 * exp ((-x) / 2) + B3 + B4 * exp (x / 2))
    (enmean : nmean = (2 * B2 * exp ((-x) / 2) + 3 * B3 + 4 * B4 * exp (x / 2)) / Pmono) :
    deriv (fun x ↦ log (B2 * exp ((-x) / 2) + B3 + B4 * exp (x / 2))) x = (nmean - 3) / 2 := by
  subst enmean ePmono
  have hder : HasDerivAt (fun x ↦ log (B2 * exp ((-x) / 2) + B3 + B4 * exp (x / 2))) _ x :=
    (((((hasDerivAt_id' _).fun_neg.div_const 2).exp.const_mul B2).add_const B3).fun_add (((hasDerivAt_id' _).div_const 2).exp.const_mul B4)).log (by positivity)
  rw [hder.deriv]
  field_simp
  ring

/-- With a dimer Ti₂Brₖ in the vapour as well, the derivative of the logarithm of the total metal pressure with respect to x is (nav − 3·aav)/2, where both averages are weighted by the titanium atoms each species carries. -/
theorem log_metal_pressure_slope_with_dimer (B2 B3 B4 BD k x Pgen aav nav : ℝ) (hB2 : 0 < B2) (hB3 : 0 < B3) (hB4 : 0 < B4)
    (hBD : 0 < BD) (hk : 0 < k)
    (ePgen : Pgen = B2 * exp ((-x) / 2) + B3 + B4 * exp (x / 2) + 2 * BD * exp ((k - 6) * x / 2))
    (eaav : aav = (B2 * exp ((-x) / 2) + B3 + B4 * exp (x / 2) + 4 * BD * exp ((k - 6) * x / 2)) / Pgen)
    (enav : nav = (2 * B2 * exp ((-x) / 2) + 3 * B3 + 4 * B4 * exp (x / 2) + 2 * k * BD * exp ((k - 6) * x / 2)) / Pgen) :
    deriv (fun x ↦ log (B2 * exp ((-x) / 2) + B3 + B4 * exp (x / 2) + 2 * BD * exp ((k - 6) * x / 2))) x = (nav - 3 * aav) / 2 := by
  subst enav eaav ePgen
  have hder : HasDerivAt (fun x ↦ log (B2 * exp ((-x) / 2) + B3 + B4 * exp (x / 2) + 2 * BD * exp ((k - 6) * x / 2))) _ x :=
    ((((((hasDerivAt_id' _).fun_neg.div_const 2).exp.const_mul B2).add_const B3).fun_add (((hasDerivAt_id' _).div_const 2).exp.const_mul B4)).fun_add ((((hasDerivAt_id' _).const_mul (k - 6)).div_const 2).exp.const_mul (2 * BD))).log (by positivity)
  rw [hder.deriv]
  ring

end TitaniumPressureOverSolidTibrAs
